import Mathlib

/-!
# An electron on a helix: steps toward the rotatory strengths

An electron moves freely between hard walls on one helical turn r(u) = (ra·cos u, ra·sin u, rb·u), −π ≤ u ≤ π. Here ra is the radius and rb the pitch divided by 2π, both positive; rx, ry, rz are the components of r. Further, wx and wy are the x and y components of r × dr/du. The rotatory strengths involve matrix elements of an antiderivative F of this vector.

The eigenfunctions are sin(j(u + π)/2)/√π, with ground state j = 1. For even j, the matrix element g_j(q) = ⟨1|sin(qu)|j⟩ has the closed form

−16jq·cos(πq) / (π[4q² − (j − 1)²][4q² − (j + 1)²]),

which is taken as a premise; gOne is its value at q = 1. The label j is treated as a positive real number.
-/

open Real

namespace AnElectronOnAHelixSteps

/-- The function F_x = −ra·rb·(2 cos u + u sin u) has as its u-derivative wx, the x component of r × dr/du on the helix. -/
theorem helix_r_cross_tangent_x_antiderivative (u ra rb ry rz wx : ℝ) (hra : 0 < ra) (hrb : 0 < rb) (ery : ry = ra * sin u)
    (erz : rz = rb * u)
    (ewx : wx = ry * deriv (fun u ↦ rb * u) u - rz * deriv (fun u ↦ ra * sin u) u) :
    deriv (fun u ↦ (-ra) * rb * (2 * cos u + u * sin u)) u = wx := by
  subst ewx erz ery
  have hder1 : HasDerivAt (fun u ↦ (-ra) * rb * (2 * cos u + u * sin u)) _ u :=
    (((hasDerivAt_id' _).cos.const_mul 2).fun_add ((hasDerivAt_id' _).fun_mul (hasDerivAt_id' _).sin)).const_mul ((-ra) * rb)
  have hder2 : HasDerivAt (fun u ↦ rb * u) _ u :=
    (hasDerivAt_id' _).const_mul rb
  have hder3 : HasDerivAt (fun u ↦ ra * sin u) _ u :=
    (hasDerivAt_id' _).sin.const_mul ra
  rw [hder1.deriv, hder2.deriv, hder3.deriv]
  ring

/-- The function F_y = ra·rb·(u cos u − 2 sin u) has as its u-derivative wy, the y component of r × dr/du on the helix. -/
theorem helix_r_cross_tangent_y_antiderivative (u ra rb rx rz wy : ℝ) (hra : 0 < ra) (hrb : 0 < rb) (erx : rx = ra * cos u)
    (erz : rz = rb * u)
    (ewy : wy = rz * deriv (fun u ↦ ra * cos u) u - rx * deriv (fun u ↦ rb * u) u) :
    deriv (fun u ↦ ra * rb * (u * cos u - 2 * sin u)) u = wy := by
  subst ewy erz erx
  have hder1 : HasDerivAt (fun u ↦ ra * rb * (u * cos u - 2 * sin u)) _ u :=
    (((hasDerivAt_id' _).fun_mul (hasDerivAt_id' _).cos).fun_sub ((hasDerivAt_id' _).sin.const_mul 2)).const_mul (ra * rb)
  have hder2 : HasDerivAt (fun u ↦ ra * cos u) _ u :=
    (hasDerivAt_id' _).cos.const_mul ra
  have hder3 : HasDerivAt (fun u ↦ rb * u) _ u :=
    (hasDerivAt_id' _).const_mul rb
  rw [hder1.deriv, hder2.deriv, hder3.deriv]
  ring

/-- At q = 1, the closed form of g_j(q) for even states reduces to 16j / (π(j² − 1)(j² − 9)), provided the denominators are nonzero. -/
theorem even_state_sine_element_closed_form_at_one (j gOne : ℝ) (hj : 0 < j)
    (hne : π * ((4 * 1 ^ 2 - (j - 1) ^ 2) * (4 * 1 ^ 2 - (j + 1) ^ 2)) ≠ 0)
    (hne1 : π * (j ^ 2 - 1) * (j ^ 2 - 9) ≠ 0)
    (egOne : gOne = (-16) * j * 1 * cos (π * 1) / (π * ((4 * 1 ^ 2 - (j - 1) ^ 2) * (4 * 1 ^ 2 - (j + 1) ^ 2)))) :
    gOne = 16 * j / (π * (j ^ 2 - 1) * (j ^ 2 - 9)) := by
  subst egOne
  simp
  ring

end AnElectronOnAHelixSteps
